import Mathlib

/-!
# Avoided crossing in a bilayer: coupling width and dimensionless parameters

Two diabatic states, one in each layer of a bilayer, have the Hamiltonian [[kx, V], [V, −kx]], with slope k > 0 and diabatic coupling V > 0. The nuclear coordinate follows x = vt with speed v, sampled at time step dt; hb is ħ. The dimensionless groups are kv·dt/(2V), written r or rs, and gs = V²/(hb·kv).

The following expressions are taken as given. The nonadiabatic coupling between the adiabatic states is the Lorentzian d(x) = kV/[2(k²x² + V²)]. If the crossing lies at a fraction f of a step, the mixing angle falls during that step by θ = ½[arctan(2rf) + arctan(2r(1 − f))]. The Landau–Zener probability of staying in the same diabatic state is exp[−2πV²/(hb·2kv)], where 2kv is the rate of change of the diabatic gap. The phase parameter of a step is b = 2·gs·rs².
-/

open Real

namespace AvoidedCrossingInABilayerCoupling

/-- For a crossing at the centre of the step, f = ½, the expression for the mixing-angle change θ reduces to arctan r. -/
theorem centred_crossing_angle_eq_arctan (r : ℝ) (hr : 0 < r) :
    (arctan (2 * r * (1 / 2)) + arctan (2 * r * (1 - 1 / 2))) / 2 = arctan r := by
  ring

/-- The magnitude of the Landau–Zener exponent, 2πV²/(hb·2kv), equals π·gs. -/
theorem landau_zener_exponent_eq_pi_mul_gs (k V v hb gs : ℝ) (hk : 0 < k) (hV : 0 < V) (hv : 0 < v) (hhb : 0 < hb)
    (egs : gs = V ^ 2 / (hb * k * v)) :
    2 * π * V ^ 2 / (hb * 2 * k * v) = π * gs := by
  subst egs
  ring

/-- The phase parameter b = 2·gs·rs² equals kv·dt²/(2·hb), which does not contain the diabatic coupling V. -/
theorem phase_parameter_independent_of_diabatic_coupling (k V v dt hb gs rs : ℝ) (hk : 0 < k) (hV : 0 < V) (hv : 0 < v) (hdt : 0 < dt)
    (hhb : 0 < hb) (egs : gs = V ^ 2 / (hb * k * v)) (ers : rs = k * v * dt / (2 * V)) :
    2 * gs * rs ^ 2 = k * v * dt ^ 2 / (2 * hb) := by
  subst ers egs
  field_simp

end AvoidedCrossingInABilayerCoupling
